import Mathlib

/-!
# The half-filled Hubbard dimer: excitation energies, site self-energy and the hopping dependence of the gap

Two equivalent sites share two electrons at zero temperature, with hopping matrix element −t (t > 0), on-site repulsion U > 0 and ħ = 1. Levels are eigenvalues of K = H − μN, with Hamiltonian H, electron number N and chemical potential μ = U/2. The following results of diagonalising H and inverting Dyson's equation are taken as given.

With Rr = √(U² + 16t²), the ground-state level is Kg = −(U + Rr)/2. The one- and three-electron levels are ∓t − U/2. The gap between the highest removal pole and the lowest addition pole of the Green's function is Rr − 2t. At frequency w, measured from μ, Sb and Sa are the bonding and antibonding self-energies, including the Hartree term U/2. S11 and S12 denote the on-site and intersite self-energies; the change to the site basis gives them as (Sb + Sa)/2 and (Sb − Sa)/2.
-/

open Real

namespace TheHalfFilledHubbardDimerExcitation

/-- The lower one- and three-electron level, −t − U/2, equals the ground-state level Kg plus Rr/2 − t. -/
theorem lower_odd_electron_level_above_ground_state (t U Rr Kg : ℝ) (ht : 0 < t) (hU : 0 < U) (eRr : Rr = √(U ^ 2 + 16 * t ^ 2))
    (eKg : Kg = (-(U + Rr)) / 2) :
    (-t) - U / 2 = Kg + Rr / 2 - t := by
  subst eKg eRr
  ring

/-- The upper one- and three-electron level, t − U/2, equals the ground-state level Kg plus Rr/2 + t. -/
theorem upper_odd_electron_level_above_ground_state (t U Rr Kg : ℝ) (ht : 0 < t) (hU : 0 < U) (eRr : Rr = √(U ^ 2 + 16 * t ^ 2))
    (eKg : Kg = (-(U + Rr)) / 2) :
    t - U / 2 = Kg + Rr / 2 + t := by
  subst eKg eRr
  ring

/-- For positive frequency w ≠ 3t, half the sum of Sb = U/2 + (U²/4)/(w − 3t) and Sa = U/2 + (U²/4)/(w + 3t) equals the on-site self-energy S11 = U/2 + (U²/4)·w/(w² − 9t²). -/
theorem onsite_self_energy_eq_half_sum (t U w S11 Sa Sb : ℝ) (ht : 0 < t) (hU : 0 < U) (hw : 0 < w)
    (hne : w ^ 2 - 9 * t ^ 2 ≠ 0) (hne1 : w - 3 * t ≠ 0)
    (eS11 : S11 = U / 2 + U ^ 2 / 4 * w / (w ^ 2 - 9 * t ^ 2))
    (eSa : Sa = U / 2 + U ^ 2 / 4 / (w + 3 * t)) (eSb : Sb = U / 2 + U ^ 2 / 4 / (w - 3 * t)) :
    (Sb + Sa) / 2 = S11 := by
  subst eSb eSa eS11
  grind

/-- For positive frequency w ≠ 3t, half the difference of the bonding and antibonding self-energies, (Sb − Sa)/2, equals the intersite self-energy S12 = (U²/4)·3t/(w² − 9t²). -/
theorem intersite_self_energy_eq_half_difference (t U w S12 Sa Sb : ℝ) (ht : 0 < t) (hU : 0 < U) (hw : 0 < w)
    (hne : w ^ 2 - 9 * t ^ 2 ≠ 0) (hne1 : w - 3 * t ≠ 0)
    (eS12 : S12 = U ^ 2 / 4 * 3 * t / (w ^ 2 - 9 * t ^ 2))
    (eSa : Sa = U / 2 + U ^ 2 / 4 / (w + 3 * t)) (eSb : Sb = U / 2 + U ^ 2 / 4 / (w - 3 * t)) :
    (Sb - Sa) / 2 = S12 := by
  subst eSb eSa eS12
  grind

/-- At fixed U, the derivative of the gap √(U² + 16t²) − 2t with respect to the hopping t is 16t/Rr − 2. -/
theorem gap_derivative_wrt_hopping (t U Rr : ℝ) (ht : 0 < t) (hU : 0 < U) (eRr : Rr = √(U ^ 2 + 16 * t ^ 2)) :
    deriv (fun t ↦ √(U ^ 2 + 16 * t ^ 2) - 2 * t) t = 16 * t / Rr - 2 := by
  subst eRr
  have hder : HasDerivAt (fun t ↦ √(U ^ 2 + 16 * t ^ 2) - 2 * t) _ t :=
    (((((hasDerivAt_id' _).fun_pow 2).const_mul 16).const_add (U ^ 2)).sqrt (by positivity)).fun_sub ((hasDerivAt_id' _).const_mul 2)
  rw [hder.deriv]
  ring

end TheHalfFilledHubbardDimerExcitation
